import Mathlib

/-!
# Tension in a Square Monolayer and Strain Energies of a Thin Slab

A square lattice with spacing a is under tension tau (force per length). Every three successive atoms in a row add the energy ½K|R(n+1) − 2R(n) + R(n−1)|², R being positions. For out-of-plane motion, the force constants Φ between an atom and the line of atoms at distance x are −tau − 4K (x = ±a) and K (x = ±2a). The bracket [zz,xx] is −(1/(2a²)) Σ Φx².

A slab with free faces normal to z has stress sx along x and elastic coefficients c11, c13, c33, c44. With s = ∂u_z/∂x and t = ∂u_x/∂z for the displacement u, its shear energy density is ½c44(s + t)² + ½sx s². For bending at zero stress, the energy density is ½c11 ep² + c13 ep et + ½c33 et², with strains ep along x and et along z.
-/

open Real

namespace TensionInASquareMonolayerAnd

/-- The bracket [zz,xx] of the square lattice equals the tension tau. The bending constant K cancels. -/
theorem monolayer_bracket_eq_tension (a K tau : ℝ) (ha : 0 < a) (hK : 0 < K) (htau : 0 < tau) :
    (-(2 * ((-tau) - 4 * K) * a ^ 2 + 2 * K * (2 * a) ^ 2)) / (2 * a ^ 2) = tau := by
  field_simp
  ring

/-- If the force constants at distance 2a are left out, the bracket [zz,xx] becomes tau + 4K. -/
theorem truncated_bracket_eq_tension_add_four_bending_constant (a K tau : ℝ) (ha : 0 < a) (hK : 0 < K) (htau : 0 < tau) :
    (-(2 * ((-tau) - 4 * K) * a ^ 2)) / (2 * a ^ 2) = tau + 4 * K := by
  field_simp
  ring

/-- The derivative of the slab's shear energy density with respect to t, at fixed s, is c44(s + t). -/
theorem deriv_shear_energy_density (s t c44 sx : ℝ) (hc44 : 0 < c44) (hsx : 0 < sx) :
    deriv (fun t ↦ c44 * (s + t) ^ 2 / 2 + sx * s ^ 2 / 2) t = c44 * (s + t) := by
  have hder : HasDerivAt (fun t ↦ c44 * (s + t) ^ 2 / 2 + sx * s ^ 2 / 2) _ t :=
    (((((hasDerivAt_id' _).const_add s).fun_pow 2).const_mul c44).div_const 2).add_const (sx * s ^ 2 / 2)
  rw [hder.deriv]
  ring

/-- At t = −s, the shear energy density of the slab is ½sx s², without a contribution from c44. -/
theorem shear_energy_density_at_opposite_gradients (s c44 sx : ℝ) (hc44 : 0 < c44) (hsx : 0 < sx) :
    c44 * (s + (-s)) ^ 2 / 2 + sx * s ^ 2 / 2 = sx * s ^ 2 / 2 := by
  ring

/-- The derivative of the bending energy density with respect to the strain et along z, at fixed ep, is c33(et + c13 ep/c33). -/
theorem deriv_bending_energy_density_thickness_strain (c11 c33 c13 ep et : ℝ) (hc11 : 0 < c11) (hc33 : 0 < c33) (hc13 : 0 < c13) :
    deriv (fun et ↦ c11 * ep ^ 2 / 2 + c13 * ep * et + c33 * et ^ 2 / 2) et = c33 * (et + c13 * ep / c33) := by
  have hder : HasDerivAt (fun et ↦ c11 * ep ^ 2 / 2 + c13 * ep * et + c33 * et ^ 2 / 2) _ et :=
    (((hasDerivAt_id' _).const_mul (c13 * ep)).const_add (c11 * ep ^ 2 / 2)).fun_add ((((hasDerivAt_id' _).fun_pow 2).const_mul c33).div_const 2)
  rw [hder.deriv]
  field_simp
  ring

/-- At the strain et = −c13 ep/c33 along z, the bending energy density is ½(c11 − c13²/c33)ep². -/
theorem bending_energy_density_at_relaxed_thickness_strain (c11 c33 c13 ep : ℝ) (hc11 : 0 < c11) (hc33 : 0 < c33) (hc13 : 0 < c13) :
    c11 * ep ^ 2 / 2 + c13 * ep * ((-c13) * ep / c33) + c33 * ((-c13) * ep / c33) ^ 2 / 2 = (c11 - c13 ^ 2 / c33) * ep ^ 2 / 2 := by
  field_simp
  ring

end TensionInASquareMonolayerAnd
